import Mathlib

/-!
# The Sackur–Tetrode entropy of an ideal gas: Stirling remainder bounds and the volume derivative

An isolated gas of Ns identical, nonrelativistic, noninteracting atoms of mass ms has energy Es and volume Vs. Each atom has gs internal states of zero energy; hs is Planck's constant, ks is Boltzmann's constant, and log is the natural logarithm. All these quantities are positive reals, including Ns.

Counting states semiclassically, with equal probabilities in an energy shell, gives in the thermodynamic limit the Sackur–Tetrode entropy, taken here as given:
S = Ns·ks·(log[(Vs/Ns)·(4π·ms·Es/(3·Ns·hs²))^(3/2)] + 5/2 + log gs).
Its derivative with respect to Vs at fixed Es and Ns defines pressure divided by temperature.

The state count contains the divisors Γ(Ns + 1) and Γ(3·Ns/2 + 1). Stirling's formula for log Γ(x + 1) has a remainder between 0 and 1/(12x), also taken as given, and is applied at x = Ns and x = 3·Ns/2.
-/

open Real

namespace TheSackurTetrodeEntropyOfAn

/-- The Stirling remainder bounds 1/(12x) at x = Ns and at x = 3·Ns/2 add up to 5/(36·Ns). -/
theorem sum_of_stirling_remainder_bounds (Ns : ℝ) (hNs : 0 < Ns) :
    1 / (12 * Ns) + 1 / (12 * (3 * Ns / 2)) = 5 / (36 * Ns) := by
  ring

/-- At fixed energy and number of atoms, the derivative of the Sackur–Tetrode entropy with respect to the volume Vs equals Ns·ks/Vs. -/
theorem sackur_tetrode_entropy_volume_derivative (Es Vs Ns ms hs ks gs : ℝ) (hEs : 0 < Es) (hVs : 0 < Vs) (hNs : 0 < Ns) (hms : 0 < ms)
    (hhs : 0 < hs) (hks : 0 < ks) (hgs : 0 < gs) :
    deriv (fun Vs ↦ Ns * ks * (log (Vs / Ns * (√(4 * π * ms * Es / (3 * Ns * hs ^ 2))) ^ 3) + 5 / 2 + log gs)) Vs = Ns * ks / Vs := by
  have hder : HasDerivAt (fun Vs ↦ Ns * ks * (log (Vs / Ns * (√(4 * π * ms * Es / (3 * Ns * hs ^ 2))) ^ 3) + 5 / 2 + log gs)) _ Vs :=
    ((((((hasDerivAt_id' _).div_const Ns).mul_const ((√(4 * π * ms * Es / (3 * Ns * hs ^ 2))) ^ 3)).log (by positivity)).add_const (5 / 2)).add_const (log gs)).const_mul (Ns * ks)
  rw [hder.deriv]
  field_simp

end TheSackurTetrodeEntropyOfAn
